import Mathlib

/-!
# Rim force and critical energy of a pinhole in a molten film

A laterally unbounded liquid film of uniform thickness d lies on a flat, rigid, inert solid. A circular pinhole of radius r has a dry floor and a vertical wall. The liquid–vapour surface energy per area is gl, and th is the equilibrium contact angle, measured through the liquid. Surface energies are isotropic and constant, temperature and liquid volume are fixed, and gravity, line tension, long-range forces and inertia are neglected.

The wall costs the energy gl per area, and by Young's law the dry floor releases gl·(1 − cos th) per area. The surface energy relative to the intact film is therefore taken to be

W(r) = 2π·r·d·gl − π·r²·gl·(1 − cos th).

The outward force per length of rim is −(dW/dr)/(2πr), with the derivative taken at fixed d, gl and th. The critical radius, where this force vanishes, is r* = d/(1 − cos th).
-/

open Real

namespace RimForceAndCriticalEnergyOf

/-- The outward force per length of rim, −(dW/dr)/(2πr), equals gl·(1 − cos th) − gl·d/r: the energy released per newly dry area minus the capillary pressure gl/r times the wall height d. -/
theorem outward_force_per_rim_length (r d gl th : ℝ) (hr : 0 < r) (hd : 0 < d) (hgl : 0 < gl) (hth : 0 < th) :
    (-deriv (fun r ↦ 2 * π * r * d * gl - π * r ^ 2 * gl * (1 - cos th)) r) / (2 * π * r) = gl * (1 - cos th) - gl * d / r := by
  have hder : HasDerivAt (fun r ↦ 2 * π * r * d * gl - π * r ^ 2 * gl * (1 - cos th)) _ r :=
    ((((hasDerivAt_id' _).const_mul (2 * π)).mul_const d).mul_const gl).fun_sub (((((hasDerivAt_id' _).fun_pow 2).const_mul π).mul_const gl).mul_const (1 - cos th))
  rw [hder.deriv]
  field_simp
  ring

/-- For cos th ≠ 1, the pinhole energy W at the critical radius r* = d/(1 − cos th) equals π·gl·d²/(1 − cos th). -/
theorem pinhole_energy_at_critical_radius (d gl th : ℝ) (hd : 0 < d) (hgl : 0 < gl) (hth : 0 < th) (hne : 1 - cos th ≠ 0) :
    2 * π * (d / (1 - cos th)) * d * gl - π * (d / (1 - cos th)) ^ 2 * gl * (1 - cos th) = π * gl * d ^ 2 / (1 - cos th) := by
  field_simp
  ring

end RimForceAndCriticalEnergyOf
